import Mathlib

/-!
# Limiting current and anion-free layer in a lithium polymer cell

An ideal, fully dissociated 1:1 lithium salt in a polymer at rest lies between two plane lithium electrodes a distance Ls apart. Only the cations react at the electrodes. The cell is in a steady state, and the fields point towards the cathode.

In the neutral region at the limiting current, nn = 2·N0·y/Ls is the number density of each ion at distance y from the cathode, with mean N0; the thickness of the anion-free layer is neglected here. bp is the cation mobility, th = kT/e the thermal voltage, and Ef the field strength at which anion drift and diffusion cancel.

In the anion-free layer at the cathode, cations move by drift alone. s is the depth from the layer's outer edge towards the cathode, Es the field strength there (zero at s = 0), ii the current density and ep the absolute permittivity.
-/

open Real

namespace LimitingCurrentAndAnionFreeLayer

/-- For the linear density profile and the field Ef, the cation number flux towards the cathode, drift plus diffusion, equals 4·N0·th·bp/Ls at every y > 0. -/
theorem cation_flux_at_limiting_current (y Ls N0 th bp nn Ef : ℝ) (hy : 0 < y) (hLs : 0 < Ls) (hN0 : 0 < N0) (hth : 0 < th)
    (hbp : 0 < bp) (enn : nn = 2 * N0 * y / Ls)
    (eEf : Ef = th * deriv (fun y ↦ 2 * N0 * y / Ls) y / nn) :
    bp * (nn * Ef + th * deriv (fun y ↦ 2 * N0 * y / Ls) y) = 4 * N0 * th * bp / Ls := by
  subst eEf enn
  have hder : HasDerivAt (fun y ↦ 2 * N0 * y / Ls) _ y :=
    ((hasDerivAt_id' _).const_mul (2 * N0)).div_const Ls
  rw [hder.deriv]
  field_simp
  ring

/-- The field strength Es = √(2·ii·s/(ep·bp)) satisfies ep·bp·Es·dEs/ds = ii, the equation that combines Poisson's equation with a pure drift current of cations. -/
theorem layer_field_satisfies_drift_poisson_equation (s bp ii ep Es : ℝ) (hs : 0 < s) (hbp : 0 < bp) (hii : 0 < ii) (hep : 0 < ep)
    (eEs : Es = √(2 * ii * s / (ep * bp))) :
    ep * bp * Es * deriv (fun s ↦ √(2 * ii * s / (ep * bp))) s = ii := by
  subst eEs
  have hder : HasDerivAt (fun s ↦ √(2 * ii * s / (ep * bp))) _ s :=
    (((hasDerivAt_id' _).const_mul (2 * ii)).div_const (ep * bp)).sqrt (by positivity)
  rw [hder.deriv]
  field_simp

/-- The derivative of 2·s·Es/3 with respect to the depth s is the field strength Es, as required of the potential drop from the layer's outer edge to depth s. -/
theorem deriv_layer_potential_drop_eq_field (s bp ii ep Es : ℝ) (hs : 0 < s) (hbp : 0 < bp) (hii : 0 < ii) (hep : 0 < ep)
    (eEs : Es = √(2 * ii * s / (ep * bp))) :
    deriv (fun s ↦ 2 * s * √(2 * ii * s / (ep * bp)) / 3) s = Es := by
  subst eEs
  have hder : HasDerivAt (fun s ↦ 2 * s * √(2 * ii * s / (ep * bp)) / 3) _ s :=
    (((hasDerivAt_id' _).const_mul 2).fun_mul ((((hasDerivAt_id' _).const_mul (2 * ii)).div_const (ep * bp)).sqrt (by positivity))).div_const 3
  rw [hder.deriv]
  grind

end LimitingCurrentAndAnionFreeLayer
